import Mathlib

/-!
# Momentum and energy of an electron ejected by a heavy ion

An ion moves through a medium at nonrelativistic speed v and collides with a free electron of mass m that is at rest. The ion is much heavier than the electron, so when the electron receives a momentum of magnitude p, the ion loses the energy p·v·cos th. Here th is the electron's ejection angle, measured from the ion's velocity. Energy conservation requires this loss to equal the electron's kinetic energy p²/(2m). In the theorems, the expression 2·m·v·cos th is the electron's momentum p, and 2·m·v² is the largest energy that the ion can transfer to the electron. Both theorems are algebraic identities, stated for positive m, v and th.
-/

open Real

namespace MomentumAndEnergyOfAnElectron

/-- For the electron momentum p = 2mv·cos th, the ion's energy loss p·v·cos th equals the electron's kinetic energy p²/(2m). -/
theorem ejection_momentum_satisfies_energy_balance (m v th : ℝ) (hm : 0 < m) (hv : 0 < v) (hth : 0 < th) :
    2 * m * v * cos th * v * cos th = (2 * m * v * cos th) ^ 2 / (2 * m) := by
  field_simp

/-- An electron with momentum p = 2mv·cos th has the kinetic energy p²/(2m) = 2mv²·cos² th, the largest energy transfer times the squared cosine of the ejection angle. -/
theorem electron_energy_eq_max_transfer_mul_cos_sq (m v th : ℝ) (hm : 0 < m) (hv : 0 < v) (hth : 0 < th) :
    (2 * m * v * cos th) ^ 2 / (2 * m) = 2 * m * v ^ 2 * (cos th) ^ 2 := by
  field_simp

end MomentumAndEnergyOfAnElectron
